import Mathlib

/-!
# Kuwabara flow around a filter fibre: conditions at the fibre surface

Gas flows steadily, incompressibly and in creeping motion through a filter of parallel cylindrical fibres of radius a, perpendicular to the flow. In Kuwabara's cell model each fibre sits in a concentric cell of radius a/√al, where al is the fibre volume fraction. With r the distance from the fibre axis, rho = r/a, θ the angle from the upstream stagnation line and U the face velocity, the stream function is ψ = (U·a/Ku)·F(rho)·sin θ, where

F(rho) = rho·log rho − al·rho³/4 − (1 − al)·rho/2 + (2 − al)/(4·rho),
Ku = −(log al)/2 − 3/4 + al − al²/4,

and log is the natural logarithm. This form is taken as given. The radial velocity is proportional to F(rho)·cos θ/rho and the tangential velocity to F′(rho)·sin θ, with F′ the derivative with respect to rho. The fibre surface is at rho = 1.
-/

open Real

namespace KuwabaraFlowAroundAFilterFibre

/-- For al > 0, the radial profile F of the stream function is zero at rho = 1. This is the condition that no gas flows through the fibre surface. -/
theorem radial_profile_vanishes_at_fibre_surface (al : ℝ) (hal : 0 < al) :
    1 * log 1 - al * 1 ^ 3 / 4 - (1 - al) * 1 / 2 + (2 - al) / (4 * 1) = 0 := by
  simp
  ring

/-- For al > 0, the derivative of the radial profile F with respect to rho is zero at rho = 1. This is the condition that the gas does not slip along the fibre surface. -/
theorem radial_profile_derivative_vanishes_at_fibre_surface (al : ℝ) (hal : 0 < al) :
    deriv (fun rho ↦ rho * log rho - al * rho ^ 3 / 4 - (1 - al) * rho / 2 + (2 - al) / (4 * rho)) 1 = 0 := by
  have hder : HasDerivAt (fun rho ↦ rho * log rho - al * rho ^ 3 / 4 - (1 - al) * rho / 2 + (2 - al) / (4 * rho)) _ 1 :=
    ((((hasDerivAt_id' _).fun_mul ((hasDerivAt_id' _).log (by positivity))).fun_sub ((((hasDerivAt_id' _).fun_pow 3).const_mul al).div_const 4)).fun_sub (((hasDerivAt_id' _).const_mul (1 - al)).div_const 2)).fun_add ((hasDerivAt_const _ (2 - al)).fun_div ((hasDerivAt_id' _).const_mul 4) (by positivity))
  rw [hder.deriv]
  simp
  ring

end KuwabaraFlowAroundAFilterFibre
